import Mathlib

/-!
# Energy of dimer-vacancy lines on strained SiGe at the optimal spacing

In a model of a compressed SiGe layer on Si(001), missing dimers align into straight, parallel, equally spaced lines. As > 0 is the net energy gain per length of an isolated line, including the cost of moving the removed atoms to their reservoir. Two lines a distance d apart repel with energy Bs/d² per length, where Bs > 0. Summed over all pairs of lines, this gives an array of spacing L the energy per surface area −As/L + π²Bs/(6L³), counted from the vacancy-free surface at the same strain. Lst = π√(Bs/(2As)) is the spacing at which this energy is lowest, with L treated as continuous.
-/

open Real

namespace EnergyOfDimerVacancyLinesOn

/-- At the spacing Lst, the energy per surface area of the line array equals −2As/(3Lst). -/
theorem energy_per_area_at_optimal_spacing (As Bs Lst : ℝ) (hAs : 0 < As) (hBs : 0 < Bs) (eLst : Lst = π * √(Bs / (2 * As))) :
    (-As) / Lst + π ^ 2 * Bs / (6 * Lst ^ 3) = (-2) * As / (3 * Lst) := by
  subst eLst
  grind

/-- At the spacing Lst, the repulsion energy per surface area is one third of the energy gain per surface area, As/Lst. -/
theorem repulsion_is_one_third_of_gain_at_optimal_spacing (As Bs Lst : ℝ) (hAs : 0 < As) (hBs : 0 < Bs) (eLst : Lst = π * √(Bs / (2 * As))) :
    π ^ 2 * Bs / (6 * Lst ^ 3) = As / Lst / 3 := by
  subst eLst
  grind

end EnergyOfDimerVacancyLinesOn
